import Mathlib

/-!
# The corner term in Weyl's law for a polygon

Consider the modes of −∇²ψ = k²ψ in a plane polygon, with either Dirichlet or Neumann conditions on all sides. In the smoothed count of modes up to wavenumber k (Weyl's law), each corner adds a constant to the area and perimeter terms, the same for both boundary conditions. Below, th is the interior angle θ of a corner, in radians. The heat kernel of an infinite wedge gives this constant as

C(θ) = (θ/(2π)) ∫₀^∞ ν [coth(θν) − coth(πν)] dν,

and the integral equals (π²/θ² − 1)/12. These results are taken as premises; the theorems prove the algebra that follows. The symbol p is a positive real number that specifies the angle as θ = π/p, so p = 2 is a right angle.
-/

open Real

namespace TheCornerTermInWeylS

/-- For a positive angle θ, the corner term (θ/(2π))(π²/θ² − 1)/12 equals (π² − θ²)/(24πθ). -/
theorem corner_term_closed_form (th : ℝ) (hth : 0 < th) :
    th / (2 * π) * (π ^ 2 / th ^ 2 - 1) / 12 = (π ^ 2 - th ^ 2) / (24 * π * th) := by
  field_simp
  ring

/-- At the angle θ = π/p, with p positive, the corner term (π² − θ²)/(24πθ) equals (p² − 1)/(24p). -/
theorem corner_term_at_angle_pi_div_p (p : ℝ) (hp : 0 < p) :
    (π ^ 2 - (π / p) ^ 2) / (24 * π * (π / p)) = (p ^ 2 - 1) / (24 * p) := by
  field_simp

end TheCornerTermInWeylS
